import Mathlib

/-!
# Running coupling and static screening of a Weyl liquid

A Weyl liquid at zero temperature has gs isotropic nodes, bare velocity v (ħ=1), bare coupling al and instantaneous Coulomb interaction 4π·al·v/q² at wave number q. Momentum shells of radius k are eliminated to first order in the running coupling, with flow parameter l=ln(Λ/2k) and cutoff Λ. Four tetrahedral directions represent each shell, each with weight w per volume and unit l. The running coupling is al/X, where X=1+(gs+2)·al·l/(3π).

In the static random-phase permittivity of the undoped continuum, momentum transfer q lifts an electron from the lower band at wave number r1 to the upper band at wave number r2. With s=r1+r2 and t=r1−r2, the transition costs v·s and the volume element is (π·r1·r2/q) ds dt. The squared spinor overlap is (1−cos θ)/2, where θ is the angle between the two wave vectors.
-/

open Real

namespace RunningCouplingAndStaticScreeningOf

/-- Four directions of weight w = k³/(8π²) together give 4πk³/(2π)³, the shell's number of wave vectors per volume and unit l. -/
theorem four_weights_equal_shell_state_count (k w : ℝ) (hk : 0 < k) (ew : w = k ^ 3 / (8 * π ^ 2)) :
    4 * w = 4 * π * k ^ 3 / (2 * π) ^ 3 := by
  subst ew
  field_simp
  ring

/-- For l > 0, the running coupling α = al/X satisfies dα/dl = −(gs+2)·α²/(3π). -/
theorem running_coupling_satisfies_flow_equation (al gs l X : ℝ) (hal : 0 < al) (hgs : 0 < gs) (hl : 0 < l)
    (eX : X = 1 + (gs + 2) * al * l / (3 * π)) :
    deriv (fun l ↦ al / (1 + (gs + 2) * al * l / (3 * π))) l = (-(gs + 2)) * (al / X) ^ 2 / (3 * π) := by
  subst eX
  have hder : HasDerivAt (fun l ↦ al / (1 + (gs + 2) * al * l / (3 * π))) _ l :=
    (hasDerivAt_const _ al).fun_div ((((hasDerivAt_id' _).const_mul ((gs + 2) * al)).div_const (3 * π)).const_add 1) (by positivity)
  rw [hder.deriv]
  field_simp
  ring

/-- With cos θ = (r1² + r2² − q²)/(2·r1·r2) from the law of cosines, the squared overlap (1 − cos θ)/2 equals (q² − (r1 − r2)²)/(4·r1·r2). -/
theorem interband_overlap_in_terms_of_wave_numbers (q r1 r2 : ℝ) (hq : 0 < q) (hr1 : 0 < r1) (hr2 : 0 < r2) :
    (1 - (r1 ^ 2 + r2 ^ 2 - q ^ 2) / (2 * r1 * r2)) / 2 = (q ^ 2 - (r1 - r2) ^ 2) / (4 * r1 * r2) := by
  field_simp
  ring

/-- The product of the interaction 4π·al·v/q², the state-counting factor gs/(2π)³, the Jacobian π·r1·r2/q, the static response factor 2/(v·s) and the squared overlap (q² − t²)/(4·r1·r2) equals gs·al/(4πq³) · (q² − t²)/s. -/
theorem static_permittivity_integrand_simplifies (v al gs s q r1 r2 t : ℝ) (hv : 0 < v) (hal : 0 < al) (hgs : 0 < gs) (hs : 0 < s)
    (hq : 0 < q) (hr1 : 0 < r1) (hr2 : 0 < r2) :
    4 * π * al * v / q ^ 2 * gs / (2 * π) ^ 3 * (π * r1 * r2 / q) * 2 / (v * s) * (q ^ 2 - t ^ 2) / (4 * r1 * r2) = gs * al / (4 * π * q ^ 3) * (q ^ 2 - t ^ 2) / s := by
  field_simp
  ring

end RunningCouplingAndStaticScreeningOf
